import Mathlib

/-!
# Work function and absolute electrode potential

A metal electrode touches a solution. Its absolute potential is the work per charge to take an electron from the metal to rest just outside the solution. Energies are per particle, and all symbols are taken as positive. el is the elementary charge, m the chemical potential of the electron in the metal, and ch the potential step across the metal's surface; the work function is -m + el * ch. In the first theorem s is a shift in potential, in the second the outer potential of the solution. ps is the outer potential of the metal in the second theorem and of the solution in the third. The third theorem concerns a metal in equilibrium with its dissolved ion of charge number z. There mm is the free energy of atomisation plus ionisation, and al is the ion's real potential in solution, counted from the gaseous ion.
-/

open Real

namespace WorkFunctionAndAbsoluteElectrodePotential

/-- Raising the electron's chemical potential by el * s and the surface potential step by s leaves the work function unchanged. -/
theorem work_function_unchanged_by_compensating_shifts (el m s ch : ℝ) (hel : 0 < el) (hm : 0 < m) (hs : 0 < s) (hch : 0 < ch) :
    (-(m + el * s)) + el * (ch + s) = (-m) + el * ch := by
  ring

/-- The absolute electrode potential equals the work function divided by the elementary charge, plus the outer potential of the metal minus that of the solution. -/
theorem absolute_potential_eq_work_function_plus_outer_potential_difference (el m s ch ps : ℝ) (hel : 0 < el) (hm : 0 < m) (hs : 0 < s) (hch : 0 < ch) (hps : 0 < ps) :
    (-(m - el * (ps + ch) + el * s)) / el = ((-m) + el * ch) / el + ps - s := by
  field_simp
  ring

/-- With the electron's electrochemical potential taken from the equilibrium condition, the absolute potential equals the sum of the atomisation and ionisation free energies and the ion's real potential, divided by the ion's charge. -/
theorem equilibrium_absolute_potential_from_ion_free_energies (el z al mm ps : ℝ) (hel : 0 < el) (hz : 0 < z) (hal : 0 < al) (hmm : 0 < mm)
    (hps : 0 < ps) :
    (-(((-mm) - al - z * el * ps) / z + el * ps)) / el = (mm + al) / (z * el) := by
  field_simp
  ring

end WorkFunctionAndAbsoluteElectrodePotential
